import Mathlib

/-!
# Die shift in compression moulding: floor stress and the two-mode dilation factor

A platen closes at speed Vs on an incompressible Newtonian melt of viscosity ms, dragging thin dies outward on a Newtonian tape. Viscosities are constant; the flow is an axisymmetric, inertia-free thin film without slip. hs is the gap above the dies, z the height above them, rs the radial position, Vs·rs/2 the flux per unit circumference, and ls = ms·(tape thickness)/(tape viscosity). With ζ = z/hs, the melt velocity is a parabolic mode 6ζ(1−ζ) times that mode's mean velocity, plus a linear mode 1−ζ times the die velocity. As the gap closes from h2 to h1, this two-mode model multiplies a die's radial position by Λ = ((1+4·ls/h1)/(1+4·ls/h2))^(3/4). The symbol a stands for 3·ls·(1/h1−1/h2), the shift divided by the starting radius to first order in ls, and b for 4·ls/h2. Write w = 4a/(3(1+b)).
-/

open Real

namespace DieShiftInCompressionMouldingFloor

/-- For the parabolic velocity profile G·z·(hs−z)/(2·ms) over a floor at rest, with radial pressure drop per unit length G = 6·ms·Vs·rs/hs³, the shear stress at z = 0 is 3·ms·Vs·rs/hs². -/
theorem shear_stress_on_floor_at_rest (hs ms rs Vs : ℝ) (hhs : 0 < hs) (hms : 0 < ms) (hrs : 0 < rs) (hVs : 0 < Vs) :
    ms * deriv (fun z ↦ 6 * ms * Vs * rs / hs ^ 3 * z * (hs - z) / (2 * ms)) 0 = 3 * ms * Vs * rs / hs ^ 2 := by
  have hder : HasDerivAt (fun z ↦ 6 * ms * Vs * rs / hs ^ 3 * z * (hs - z) / (2 * ms)) _ 0 :=
    (((hasDerivAt_id' _).const_mul (6 * ms * Vs * rs / hs ^ 3)).fun_mul ((hasDerivAt_id' _).const_sub hs)).div_const (2 * ms)
  rw [hder.deriv]
  field_simp
  ring

/-- Inserting the two-mode amplitudes at flux Vs·rs/2 into the floor stress ms·(6·(mean velocity of the parabolic mode) − die velocity)/hs gives 3·ms·Vs·rs/(hs·(hs+4·ls)). -/
theorem two_mode_shear_stress_on_moving_die (hs ls ms rs Vs : ℝ) (hhs : 0 < hs) (hls : 0 < ls) (hms : 0 < ms) (hrs : 0 < rs)
    (hVs : 0 < Vs) :
    ms * (6 * (Vs * rs / 2 * (hs + ls) / (hs * (hs + 4 * ls))) - 6 * ls * (Vs * rs / 2) / (hs * (hs + 4 * ls))) / hs = 3 * ms * Vs * rs / (hs * (hs + 4 * ls)) := by
  field_simp
  ring

/-- The derivative of (3/4)·ln(1+4·ls/hs) with respect to the gap hs is −3·ls/(hs·(hs+4·ls)), the two-mode expression for the change of the logarithm of a die's radial position per unit change of gap. -/
theorem gap_derivative_of_log_trajectory (hs ls : ℝ) (hhs : 0 < hs) (hls : 0 < ls) :
    deriv (fun hs ↦ 3 / 4 * log (1 + 4 * ls / hs)) hs = (-3) * ls / (hs * (hs + 4 * ls)) := by
  have hder : HasDerivAt (fun hs ↦ 3 / 4 * log (1 + 4 * ls / hs)) _ hs :=
    ((((hasDerivAt_const _ (4 * ls)).fun_div (hasDerivAt_id' _) (by positivity)).const_add 1).log (by positivity)).const_mul (3 / 4)
  rw [hder.deriv]
  field_simp
  ring

/-- The ratio (1+4·ls/h1)/(1+4·ls/h2), whose 3/4 power is the dilation factor Λ, equals the ratio of initial to final gap, h2/h1, times (h1+4·ls)/(h2+4·ls). -/
theorem dilation_base_factors_through_gap_ratio (ls h1 h2 : ℝ) (hls : 0 < ls) (hh1 : 0 < h1) (hh2 : 0 < h2) :
    (1 + 4 * ls / h1) / (1 + 4 * ls / h2) = h2 / h1 * (h1 + 4 * ls) / (h2 + 4 * ls) := by
  field_simp

/-- The ratio (1+4·ls/h1)/(1+4·ls/h2) equals 1 + w, where w is four times the first-order relative shift 3·ls·(1/h1−1/h2) divided by 3·(1+4·ls/h2). -/
theorem dilation_base_in_terms_of_first_order_shift (ls h1 h2 : ℝ) (hls : 0 < ls) (hh1 : 0 < h1) (hh2 : 0 < h2) :
    (1 + 4 * ls / h1) / (1 + 4 * ls / h2) = 1 + 4 * (3 * ls * (1 / h1 - 1 / h2)) / (3 * (1 + 4 * ls / h2)) := by
  field_simp
  ring

/-- For positive a and b, the term (3/32)·w² with w = 4a/(3(1+b)), divided by the first-order relative shift a, equals a/(6(1+b)²). -/
theorem quadratic_term_divided_by_first_order_shift (a b : ℝ) (ha : 0 < a) (hb : 0 < b) :
    3 / 32 * (4 * a / (3 * (1 + b))) ^ 2 / a = a / (6 * (1 + b) ^ 2) := by
  field_simp
  ring

end DieShiftInCompressionMouldingFloor
